import Mathlib

/-!
# Biaxial stress in a wurtzite film grown along the c axis

A wurtzite film grows along its c axis, which is the vertical z axis, and has a free upper surface. Its in-plane elastic strain is equibiaxial. Strains are small, and the stress follows from linear hexagonal elasticity.

s0 is the elastic strain along each in-plane direction, and ezz is the elastic strain along z. Tension counts as positive, and s0 is taken as tensile. C11, C12, C13 and C33 are the elastic stiffness constants of the hexagonal crystal with its c axis along z, all taken as positive. The vertical strain is given as ezz = −2·C13·s0/C33.
-/

open Real

namespace BiaxialStressInAWurtziteFilm

/-- With the given vertical strain, the normal stress along the c axis, 2·C13·s0 + C33·ezz, is zero. -/
theorem vertical_normal_stress_eq_zero (s0 C13 C33 ezz : ℝ) (hs0 : 0 < s0) (hC13 : 0 < C13) (hC33 : 0 < C33)
    (eezz : ezz = (-2) * C13 * s0 / C33) :
    2 * C13 * s0 + C33 * ezz = 0 := by
  subst eezz
  field_simp
  ring

/-- With the given vertical strain, the in-plane normal stress equals the in-plane strain times the biaxial modulus C11 + C12 − 2·C13²/C33. -/
theorem in_plane_stress_eq_biaxial_modulus_mul_strain (s0 C11 C12 C13 C33 ezz : ℝ) (hs0 : 0 < s0) (hC11 : 0 < C11) (hC12 : 0 < C12)
    (hC13 : 0 < C13) (hC33 : 0 < C33) (eezz : ezz = (-2) * C13 * s0 / C33) :
    (C11 + C12) * s0 + C13 * ezz = (C11 + C12 - 2 * C13 ^ 2 / C33) * s0 := by
  subst eezz
  ring

end BiaxialStressInAWurtziteFilm
